import Mathlib

/-!
# Dissociative electron transfer with attraction between the fragments

A molecule RCl takes up an electron and breaks into R• and Cl⁻ in one step. The reactant bond is a Morse well of depth a. The fragments attract each other in a Morse well of depth p, with the same shape factor and the same repulsive term. The solvent is harmonic, with reorganisation energy l independent of the bond length. The reaction free energy g refers to separated fragments.

In suitable coordinates both free-energy surfaces are paraboloids of equal curvature, and Ls = (√a − √p)² + l is the total reorganisation energy. At a fraction x of the straight path from the reactant minimum to the product minimum, their energies are x²·Ls and g − p + (1 − x)²·Ls. The barrier is Ls/4·(1 + (g − p)/Ls)². The fraction th = (1 + (g − p)/Ls)/2 marks the crossing, t0 is its value for p = 0, and w stands for √p.
-/

open Real

namespace DissociativeElectronTransferWithAttractionBetween

/-- At the fraction th of the straight path between the two minima, the reactant and product surfaces have the same energy. -/
theorem surfaces_have_equal_energy_at_crossing (a p l g Ls th : ℝ) (ha : 0 < a) (hp : 0 < p) (hl : 0 < l) (hne : Ls ≠ 0)
    (eLs : Ls = (√a - √p) ^ 2 + l) (eth : th = (1 + (g - p) / Ls) / 2) :
    th ^ 2 * Ls = g - p + (1 - th) ^ 2 * Ls := by
  subst eth eLs
  field_simp
  ring

/-- The transfer coefficient, which is the derivative of the barrier with respect to the reaction free energy g at fixed well depths, equals th. -/
theorem transfer_coefficient_eq_crossing_fraction (a p l g Ls th : ℝ) (ha : 0 < a) (hp : 0 < p) (hl : 0 < l) (hne : Ls ≠ 0)
    (hne1 : (√a - √p) ^ 2 + l ≠ 0) (eLs : Ls = (√a - √p) ^ 2 + l)
    (eth : th = (1 + (g - p) / Ls) / 2) :
    deriv (fun g ↦ ((√a - √p) ^ 2 + l) / 4 * (1 + (g - p) / ((√a - √p) ^ 2 + l)) ^ 2) g = th := by
  subst eth eLs
  have hder : HasDerivAt (fun g ↦ ((√a - √p) ^ 2 + l) / 4 * (1 + (g - p) / ((√a - √p) ^ 2 + l)) ^ 2) _ g :=
    (((((hasDerivAt_id' _).sub_const p).div_const ((√a - √p) ^ 2 + l)).const_add 1).fun_pow 2).const_mul (((√a - √p) ^ 2 + l) / 4)
  rw [hder.deriv]
  grind

/-- At fixed reaction free energy, the derivative of the barrier with respect to the square root w of the fragment well depth is −2·√a·t0·(1 − t0) at w = 0. -/
theorem barrier_slope_in_sqrt_attraction_at_zero (a l g t0 : ℝ) (ha : 0 < a) (hl : 0 < l) (hne : (√a - 0) ^ 2 + l ≠ 0)
    (et0 : t0 = (1 + g / (a + l)) / 2) :
    deriv (fun w ↦ ((√a - w) ^ 2 + l) / 4 * (1 + (g - w ^ 2) / ((√a - w) ^ 2 + l)) ^ 2) 0 = (-2) * √a * t0 * (1 - t0) := by
  subst et0
  have hder : HasDerivAt (fun w ↦ ((√a - w) ^ 2 + l) / 4 * (1 + (g - w ^ 2) / ((√a - w) ^ 2 + l)) ^ 2) _ 0 :=
    (((((hasDerivAt_id' _).const_sub (√a)).fun_pow 2).add_const l).div_const 4).fun_mul ((((((hasDerivAt_id' _).fun_pow 2).const_sub g).fun_div ((((hasDerivAt_id' _).const_sub (√a)).fun_pow 2).add_const l) (by positivity)).const_add 1).fun_pow 2)
  rw [hder.deriv]
  grind

end DissociativeElectronTransferWithAttractionBetween
